import Mathlib

/-!
# Moment changes in silane condensation with ring formation

Methyltrimethoxysilane units condense through Si–O–Si bridges. A molecule has s free groups and m units; sums run over all molecules. An extending bridge joins two free groups, drawn independently at random, on different molecules, leaving s + s′ − 2 free groups. A bridge closing a ring within a molecule is wasted; each of its ends is modelled as removing one randomly drawn free group.

In the first two theorems molecules have either one or three free groups. A random free group lies on the first kind with probability qa, on the second with probability qb. Their molecules have ma and mb units, respectively. For the molecule of a random free group, mu1 is the mean number of free groups and mbar the mean number of units.

In the last theorem, x is this mean number of free groups in a general population, and w is the fraction of currently reacting groups that become wasted ends.
-/

open Real

namespace MomentChangesInSilaneCondensationWith

/-- In a mixture of molecules with one and three free groups, an extending bridge changes Σ s² on average by 2 mu1² − 8 mu1 + 4. -/
theorem mean_change_of_sum_sq_free_groups_on_joining (qa qb mu1 : ℝ) (hqa : 0 < qa) (eqb : qb = 1 - qa) (emu1 : mu1 = qa + 3 * qb) :
    qa ^ 2 * ((1 + 1 - 2) ^ 2 - 1 - 1) + 2 * qa * qb * ((1 + 3 - 2) ^ 2 - 1 - 9) + qb ^ 2 * ((3 + 3 - 2) ^ 2 - 9 - 9) = 2 * mu1 ^ 2 - 8 * mu1 + 4 := by
  subst emu1 eqb
  ring

/-- In the same kind of mixture, an extending bridge changes Σ s·m on average by 2 mu1 mbar − 4 mbar. -/
theorem mean_change_of_sum_free_groups_mul_units_on_joining (qa ma mb qb mbar mu1 : ℝ) (hqa : 0 < qa) (hma : 0 < ma) (hmb : 0 < mb)
    (eqb : qb = 1 - qa) (embar : mbar = qa * ma + qb * mb) (emu1 : mu1 = qa + 3 * qb) :
    qa ^ 2 * ((1 + 1 - 2) * (ma + ma) - ma - ma) + 2 * qa * qb * ((1 + 3 - 2) * (ma + mb) - ma - 3 * mb) + qb ^ 2 * ((3 + 3 - 2) * (mb + mb) - 3 * mb - 3 * mb) = 2 * mu1 * mbar - 4 * mbar := by
  subst emu1 embar eqb
  ring

/-- The average change of Σ s² per reacted group, with extending and wasted ends both counted, plus the mean x equals (x − 1)((1 − w)(x − 1) − 1). -/
theorem sum_sq_change_per_reacted_group_add_mean_factorises (w x : ℝ) (hw : 0 < w) (hx : 0 < x) :
    (1 - w) * (x ^ 2 - 4 * x + 2) + w * (1 - 2 * x) + x = (x - 1) * ((1 - w) * (x - 1) - 1) := by
  ring

end MomentChangesInSilaneCondensationWith
